import Mathlib

/-!
# Noisy overdamped Josephson junction: steps toward the Ivanchenko–Zilberman formula

A Josephson junction with coupling energy EJ, without capacitance or quasiparticle current, is fed by a voltage VB through a resistor R with classical white noise at temperature T. Here v = ħVB/(2eRkT) is the reduced bias, zs = EJ/(kT) the reduced coupling, ph the junction phase and th a phase shift. A phase density P carries the probability flux (v − zs sin ph)P − ∂P/∂ph. The stationary density is proportional to the integral of Q = exp(−v·th + zs cos ph − zs cos(ph + th)) over th from 0 to 2π.

Its Fourier moments m(n) and the modified Bessel functions b(n) = I_(n−jv)(zs), with j² = −1, both obey x(n+1) = x(n−1) − an·x(n) for n ≥ 1, where an = 2(n − jv)/zs. The symbols ma, mb, ba, bb stand for m(n−1), m(n), b(n−1), b(n). These and an are complex in the junction problem but real variables here.
-/

open Real

namespace NoisyOverdampedJosephsonJunctionStepsToward

/-- For positive v, zs, th and ph, the flux expression of the kernel Q, (v − zs sin ph)Q − ∂Q/∂ph, equals −∂Q/∂th. -/
theorem kernel_flux_eq_neg_shift_derivative (v zs th ph Q : ℝ) (hv : 0 < v) (hzs : 0 < zs) (hth : 0 < th) (hph : 0 < ph)
    (eQ : Q = exp ((-v) * th + zs * cos ph - zs * cos (ph + th))) :
    (v - zs * sin ph) * Q - deriv (fun ph ↦ exp ((-v) * th + zs * cos ph - zs * cos (ph + th))) ph = -deriv (fun th ↦ exp ((-v) * th + zs * cos ph - zs * cos (ph + th))) th := by
  subst eQ
  have hder1 : HasDerivAt (fun ph ↦ exp ((-v) * th + zs * cos ph - zs * cos (ph + th))) _ ph :=
    ((((hasDerivAt_id' _).cos.const_mul zs).const_add ((-v) * th)).fun_sub (((hasDerivAt_id' _).add_const th).cos.const_mul zs)).exp
  have hder2 : HasDerivAt (fun th ↦ exp ((-v) * th + zs * cos ph - zs * cos (ph + th))) _ th :=
    ((((hasDerivAt_id' _).const_mul (-v)).add_const (zs * cos ph)).fun_sub (((hasDerivAt_id' _).const_add ph).cos.const_mul zs)).exp
  rw [hder1.deriv, hder2.deriv]
  ring

/-- For positive v, zs and ph, the kernel Q at th = 0 minus its value at th = 2π equals 1 − exp(−2πv), which does not depend on the phase ph. -/
theorem kernel_difference_over_one_period (v zs ph : ℝ) (hv : 0 < v) (hzs : 0 < zs) (hph : 0 < ph) :
    exp ((-v) * 0 + zs * cos ph - zs * cos (ph + 0)) - exp ((-v) * (2 * π) + zs * cos ph - zs * cos (ph + 2 * π)) = 1 - exp ((-2) * π * v) := by
  simp
  ring

/-- For real values, if m(n+1) and b(n+1) are both given by the recurrence x(n+1) = x(n−1) − an·x(n), then m(n)b(n+1) − m(n+1)b(n) is the negative of m(n−1)b(n) − m(n)b(n−1). -/
theorem recurrence_cross_difference_changes_sign (an ma mb ba bb : ℝ) :
    mb * (ba - an * bb) - (ma - an * mb) * bb = -(ma * bb - mb * ba) := by
  ring

end NoisyOverdampedJosephsonJunctionStepsToward
